import Mathlib

/-!
# Ground-state weight of a trial function: steps in the Eckart and variance bounds, and averages for H⁻

A normalised trial function has mean energy η below E₁, the bottom of the spectrum above the non-degenerate ground level E₀. Its ground-state weight is at least (E₁−η)/(E₁−E₀) (Eckart). In a three-level model, energies Ea, Ea+gp, Ea+gp+kk carry weights 1−w1−w2, w1, w2; eta3 is the mean energy, var3 the variance. In Eckart's expression, xx, yy, et stand for E₀, E₁, η. Dl is E₁−η, s2 the energy variance σ², and y a free parameter in the bound (s2+y²)/(Dl+y)² on the excited weight. Temple's lower bound on E₀ is η−s2/Dl.

For H⁻ (atomic units), averages use the normalised density ∝ exp(−al·r₁−be·r₂), with electron–nucleus distances r₁, r₂ and electron separation r₁₂. Taken as given are Γ = 1/((al+be)·al·be), the integral of exp(−al·r₁−be·r₂)/(16π²r₁r₂r₁₂) over both positions, and ⟨1/r₁₂⟩ = al·be·(al²+3al·be+be²)/(2(al+be)³). The normalisation factor is pref = al³be³/4; Af is the closed form of ⟨1/(r₁r₁₂)⟩.
-/

open Real

namespace GroundStateWeightOfATrial

/-- In the three-level model, the ground-state weight equals Eckart's expression (Ea+gp−eta3)/gp plus the remainder w2·kk/gp from the highest level. -/
theorem three_level_ground_weight_eq_eckart_plus_remainder (gp kk w1 w2 Ea eta3 : ℝ) (hgp : 0 < gp) (hkk : 0 < kk) (hw1 : 0 < w1) (hw2 : 0 < w2)
    (eeta3 : eta3 = (1 - w1 - w2) * Ea + w1 * (Ea + gp) + w2 * (Ea + gp + kk)) :
    1 - w1 - w2 = (Ea + gp - eta3) / gp + w2 * kk / gp := by
  subst eeta3
  field_simp
  ring

/-- For positive xx, yy, et with yy ≠ xx, the derivative of Eckart's expression (yy−et)/(yy−xx) with respect to the ground-state energy xx is (yy−et)/(yy−xx)². -/
theorem eckart_expression_deriv_ground_energy (xx yy et : ℝ) (hxx : 0 < xx) (hyy : 0 < yy) (het : 0 < et) (hne : yy - xx ≠ 0)
    (hne1 : (yy - xx) ^ 2 ≠ 0) :
    deriv (fun xx ↦ (yy - et) / (yy - xx)) xx = (yy - et) / (yy - xx) ^ 2 := by
  have hder : HasDerivAt (fun xx ↦ (yy - et) / (yy - xx)) _ xx :=
    (hasDerivAt_const _ (yy - et)).fun_div ((hasDerivAt_id' _).const_sub yy) hne
  rw [hder.deriv]
  ring

/-- For positive xx, yy, et with yy ≠ xx, the derivative of Eckart's expression (yy−et)/(yy−xx) with respect to the lowest excited energy yy is (et−xx)/(yy−xx)². -/
theorem eckart_expression_deriv_excited_energy (xx yy et : ℝ) (hxx : 0 < xx) (hyy : 0 < yy) (het : 0 < et) (hne : yy - xx ≠ 0)
    (hne1 : (yy - xx) ^ 2 ≠ 0) :
    deriv (fun yy ↦ (yy - et) / (yy - xx)) yy = (et - xx) / (yy - xx) ^ 2 := by
  have hder : HasDerivAt (fun yy ↦ (yy - et) / (yy - xx)) _ yy :=
    ((hasDerivAt_id' _).sub_const et).fun_div ((hasDerivAt_id' _).sub_const xx) hne
  rw [hder.deriv]
  ring

/-- For positive y, Dl and s2, the derivative of the bound (s2+y²)/(Dl+y)² with respect to the free parameter y is 2(y·Dl−s2)/(Dl+y)³. -/
theorem excited_weight_bound_deriv_parameter (y Dl s2 : ℝ) (hy : 0 < y) (hDl : 0 < Dl) (hs2 : 0 < s2) :
    deriv (fun y ↦ (s2 + y ^ 2) / (Dl + y) ^ 2) y = 2 * (y * Dl - s2) / (Dl + y) ^ 3 := by
  have hder : HasDerivAt (fun y ↦ (s2 + y ^ 2) / (Dl + y) ^ 2) _ y :=
    (((hasDerivAt_id' _).fun_pow 2).const_add s2).fun_div (((hasDerivAt_id' _).const_add Dl).fun_pow 2) (by positivity)
  rw [hder.deriv]
  field_simp
  ring

/-- At y = s2/Dl, the bound (s2+y²)/(Dl+y)² on the excited weight takes the value s2/(Dl²+s2). -/
theorem excited_weight_bound_at_stationary_point (Dl s2 : ℝ) (hDl : 0 < Dl) (hs2 : 0 < s2) :
    (s2 + (s2 / Dl) ^ 2) / (Dl + s2 / Dl) ^ 2 = s2 / (Dl ^ 2 + s2) := by
  field_simp

/-- In the three-level model, the variance minus the product (η−E₀)(E₁−η), with η = eta3, E₀ = Ea and E₁ = Ea+gp, equals w2·(gp+kk)·kk. -/
theorem three_level_temple_identity (gp kk w1 w2 Ea eta3 var3 : ℝ) (hgp : 0 < gp) (hkk : 0 < kk) (hw1 : 0 < w1)
    (hw2 : 0 < w2) (eeta3 : eta3 = (1 - w1 - w2) * Ea + w1 * (Ea + gp) + w2 * (Ea + gp + kk))
    (evar3 : var3 = (1 - w1 - w2) * Ea ^ 2 + w1 * (Ea + gp) ^ 2 + w2 * (Ea + gp + kk) ^ 2 - eta3 ^ 2) :
    var3 - (eta3 - Ea) * (Ea + gp - eta3) = w2 * (gp + kk) * kk := by
  subst evar3 eeta3
  ring

/-- Eckart's expression with Temple's lower bound in place of E₀, which is Dl/(Dl+s2/Dl), equals Dl²/(Dl²+s2), the optimised variance bound on the ground-state weight. -/
theorem eckart_with_temple_eq_optimised_variance_bound (Dl s2 : ℝ) (hDl : 0 < Dl) (hs2 : 0 < s2) :
    Dl / (Dl + s2 / Dl) = Dl ^ 2 / (Dl ^ 2 + s2) := by
  field_simp

/-- The optimised variance bound Dl²/(Dl²+s2) on the ground-state weight exceeds the simple variance bound 1−s2/Dl² by s2²/(Dl²(Dl²+s2)). -/
theorem optimised_minus_simple_variance_bound (Dl s2 : ℝ) (hDl : 0 < Dl) (hs2 : 0 < s2) :
    Dl ^ 2 / (Dl ^ 2 + s2) - (1 - s2 / Dl ^ 2) = s2 ^ 2 / (Dl ^ 2 * (Dl ^ 2 + s2)) := by
  field_simp
  ring

/-- The derivative of Γ with respect to be, multiplied by −pref, equals Af = al²·be·(al+2be)/(4(al+be)²), the closed form of ⟨1/(r₁r₁₂)⟩. -/
theorem mixed_coulomb_average_from_generating_integral (al be Af pref : ℝ) (hal : 0 < al) (hbe : 0 < be)
    (hne : (al + be) * (al + 0) * (be + 0) ≠ 0)
    (eAf : Af = al ^ 2 * be * (al + 2 * be) / (4 * (al + be) ^ 2))
    (epref : pref = al ^ 3 * be ^ 3 / 4) :
    (-pref) * deriv (fun be ↦ 1 / ((al + be) * (al + 0) * (be + 0))) be = Af := by
  subst epref eAf
  have hder : HasDerivAt (fun be ↦ 1 / ((al + be) * (al + 0) * (be + 0))) _ be :=
    (hasDerivAt_const _ 1).fun_div ((((hasDerivAt_id' _).const_add al).mul_const (al + 0)).fun_mul ((hasDerivAt_id' _).add_const 0)) hne
  rw [hder.deriv]
  field_simp
  ring

/-- For equal exponents be = al, the closed form of the mean electron repulsion ⟨1/r₁₂⟩ reduces to 5·al/16. -/
theorem repulsion_average_at_equal_exponents (al : ℝ) (hal : 0 < al) :
    al * al * (al ^ 2 + 3 * al * al + al ^ 2) / (2 * (al + al) ^ 3) = 5 * al / 16 := by
  field_simp
  ring

/-- For equal exponents be = al, the closed form of ⟨1/(r₁r₁₂)⟩ reduces to 3·al²/16. -/
theorem mixed_coulomb_average_at_equal_exponents (al : ℝ) (hal : 0 < al) :
    al ^ 2 * al * (al + 2 * al) / (4 * (al + al) ^ 2) = 3 * al ^ 2 / 16 := by
  field_simp
  ring

end GroundStateWeightOfATrial
